import Mathlib

/-!
# Interband terms in the polarisation function of neutral graphene

Undoped graphene is modelled near one valley by independent Dirac electrons with energies ±ħv|𝐤|, where v is the Dirac velocity. At zero temperature the lower band is full and the upper band is empty. A potential of wave vector 𝐪 and angular frequency ω couples a state at wave vector 𝐤 to one at 𝐤 + 𝐪, and only transitions between the two bands contribute to the density response. In the theorems, k and kp are the magnitudes of 𝐤 and 𝐤 + 𝐪, and t is the polar angle of 𝐤 + 𝐪 minus that of 𝐤. D = ħv(k + kp) is the energy of the electron–hole pair, and x = ħω is the energy belonging to the driving frequency, taken as real.
-/

open Real

namespace InterbandTermsInThePolarisationFunction

/-- For a driving energy x different from the pair energy D, the difference of the two interband terms, 1/(x − D) − 1/(x + D), equals −2D/(D² − x²). -/
theorem interband_energy_denominators_combine (x D : ℝ) (hx : 0 < x) (hD : 0 < D) (hne : x - D ≠ 0) (hne1 : D ^ 2 - x ^ 2 ≠ 0) :
    1 / (x - D) - 1 / (x + D) = (-2) * D / (D ^ 2 - x ^ 2) := by
  field_simp
  ring

/-- With q² written as k² + kp² − 2·k·kp·cos t by the law of cosines, the expression (q² − (k − kp)²)/(4·k·kp) equals (1 − cos t)/2, the squared overlap of the spinors of opposite bands. -/
theorem interband_overlap_from_wave_vector_magnitudes (k kp t : ℝ) (hk : 0 < k) (hkp : 0 < kp) (ht : 0 < t) :
    (k ^ 2 + kp ^ 2 - 2 * k * kp * cos t - (k - kp) ^ 2) / (4 * k * kp) = (1 - cos t) / 2 := by
  field_simp
  ring

end InterbandTermsInThePolarisationFunction
